import Mathlib

/-!
# Two-loop scaling and the Kondo temperature of a quantum dot

A quantum dot holds one electron in a spin-degenerate level coupled to wide-band contacts (Anderson model), in the local-moment regime without bias or magnetic field. Us is the on-site repulsion U, and Dl is the hybridisation width Δ, the level's half width. g = ρJ is the dimensionless antiferromagnetic exchange coupling at energy scale Λ, with ρ the density of states per spin and J the exchange constant.

The coupling is assumed to scale as in the Kondo model: dg/d ln Λ = −g² + g³/2 to two loops. The Kondo temperature is defined by k_B T_K = Λ√g exp(−1/g) at weak coupling. By Haldane's formula, its minimum over the level energy, at −U/2 from the Fermi energy, is k_B T_min = √(2UΔ/(πe)) exp(−πU/(8Δ)). These expressions are taken as given. Here log is the natural logarithm and exp 1 is e.
-/

open Real

namespace TwoLoopScalingAndTheKondo

/-- For g > 0, the rate of change of ln Λ − 1/g + ½ ln g with ln Λ, written out by the chain rule with dg/d ln Λ = −g² + g³/2, equals g²/4. -/
theorem log_kondo_temperature_drift_along_two_loop_flow (g : ℝ) (hg : 0 < g) :
    1 + deriv (fun g ↦ (-1) / g + log g / 2) g * ((-g ^ 2) + g ^ 3 / 2) = g ^ 2 / 4 := by
  have hder : HasDerivAt (fun g ↦ (-1) / g + log g / 2) _ g :=
    ((hasDerivAt_const _ (-1)).fun_div (hasDerivAt_id' _) (by positivity)).fun_add (((hasDerivAt_id' _).log (by positivity)).div_const 2)
  rw [hder.deriv]
  field_simp
  ring

/-- For positive U and Δ, Δ times the derivative of ln(k_B T_min) = ½ ln(2UΔ/(πe)) − πU/(8Δ) with respect to Δ at fixed U, that is ∂ ln T_min/∂ ln Δ, equals 1/2 + πU/(8Δ). -/
theorem log_derivative_of_min_kondo_temperature_in_width (Dl Us : ℝ) (hDl : 0 < Dl) (hUs : 0 < Us) :
    Dl * deriv (fun Dl ↦ log (2 * Us * Dl / (π * exp 1)) / 2 - π * Us / (8 * Dl)) Dl = 1 / 2 + π * Us / (8 * Dl) := by
  have hder : HasDerivAt (fun Dl ↦ log (2 * Us * Dl / (π * exp 1)) / 2 - π * Us / (8 * Dl)) _ Dl :=
    (((((hasDerivAt_id' _).const_mul (2 * Us)).div_const (π * exp 1)).log (by positivity)).div_const 2).fun_sub ((hasDerivAt_const _ (π * Us)).fun_div ((hasDerivAt_id' _).const_mul 8) (by positivity))
  rw [hder.deriv]
  field_simp
  ring

end TwoLoopScalingAndTheKondo
